import Mathlib

/-!
# Desorption of water from an oxide through a mobile precursor

Water chemisorbed on a fraction th of an oxide's Lewis sites enters a mobile precursor at rate kp·th per site. The precursor desorbs with rate constant k_d or is recaptured with rate constant k_a(1−th). It is in steady state, has coverage far below th, blocks no sites and samples them at random; molecules do not interact, and none arrive from the gas. With G = k_a/k_d and q = G(1−th), the desorption rate per site is rth = kp·th/(1+q).

The rate constants follow Arrhenius laws with constant prefactors. Let x = exp(δ/(k_B·T)) for an energy shift δ at temperature T. Raising the inner saddle (between chemisorbed state and precursor) by δ multiplies the rate by (1+q)/(x+q). Raising the outer saddle (between precursor and gas) by δ multiplies it by (1+q)/(1+q·x).
-/

open Real

namespace DesorptionOfWaterFromAnOxide

/-- At fixed kp and G, the logarithmic derivative of the desorption rate with respect to coverage, (th/rth)·d(rth)/d(th), equals 1 + G·th/(1 + G(1 − th)). -/
theorem logarithmic_derivative_of_rate_with_coverage (kp th G rth : ℝ) (hkp : 0 < kp) (hth : 0 < th) (hG : 0 < G) (hne : 1 + G * (1 - th) ≠ 0)
    (hne1 : rth ≠ 0) (erth : rth = kp * th / (1 + G * (1 - th))) :
    th * deriv (fun th ↦ kp * th / (1 + G * (1 - th))) th / rth = 1 + G * th / (1 + G * (1 - th)) := by
  subst erth
  have hder : HasDerivAt (fun th ↦ kp * th / (1 + G * (1 - th))) _ th :=
    ((hasDerivAt_id' _).const_mul kp).fun_div ((((hasDerivAt_id' _).const_sub 1).const_mul G).const_add 1) hne
  rw [hder.deriv]
  field_simp
  ring

/-- The denominator 1 + q·x of the rate ratio for a raised outer saddle, minus the denominator x + q of the ratio for a raised inner saddle, equals (q − 1)(x − 1). -/
theorem difference_of_saddle_shift_denominators_factors (q x : ℝ) (hq : 0 < q) (hx : 0 < x) :
    1 + q * x - (x + q) = (q - 1) * (x - 1) := by
  ring

end DesorptionOfWaterFromAnOxide
